import Mathlib

/-!
# Ising decimation: the field factor of the chain and steps in bounding the simple cubic correlation

Ising spins s = ±1 have nearest-neighbour coupling K > 0 and uniform field hf, both in units of k_BT. When every second spin of a chain is kept, summing out the spin between s₁ and s₂ gives 2cosh(K(s₁+s₂)+hf). Each kept spin has its own field and two summed-out neighbours.

On the simple cubic lattice in zero field, G(L) is the spin correlation at L lattice spacings along an axis. Its lower bound at criticality uses the number of sites with max|xᵢ| = L. Its upper bound averages over a square of M×M sites, with M = ⌊L/2⌋+1 > L/2. Below the critical coupling, correlation inequalities and the infrared bound, assumed here, give K·G(L) ≤ (π/4)(1/(q₀M²)+q₀/(4π)) for any wave-number cutoff q₀ > 0. The theorems treat L and M as positive reals.
-/

open Real

namespace IsingDecimationTheFieldFactorOf

/-- The factor by which decimation of the chain multiplies a weak field, written as 1 plus half the difference between the hf-derivatives at hf = 0 of ln(2cosh(2K+hf)) and ln(2cosh(−2K+hf)), equals 1 + tanh(2K). -/
theorem chain_decimation_field_factor_eq_one_add_tanh (K : ℝ) (hK : 0 < K) :
    1 + (deriv (fun hf ↦ log (2 * cosh (2 * K + hf))) 0 - deriv (fun hf ↦ log (2 * cosh ((-2) * K + hf))) 0) / 2 = 1 + tanh (2 * K) := by
  have hder1 : HasDerivAt (fun hf ↦ log (2 * cosh (2 * K + hf))) _ 0 :=
    (((hasDerivAt_id' _).const_add (2 * K)).cosh.const_mul 2).log (by positivity)
  have hder2 : HasDerivAt (fun hf ↦ log (2 * cosh ((-2) * K + hf))) _ 0 :=
    (((hasDerivAt_id' _).const_add ((-2) * K)).cosh.const_mul 2).log (by positivity)
  rw [hder1.deriv, hder2.deriv]
  simp only [Real.sinh_eq, Real.cosh_eq, Real.tanh_eq_sinh_div_cosh]
  field_simp
  ring

/-- The number of sites on the surface max|xᵢ| = L, written as the difference (2L+1)³ − (2L−1)³ between two nested cubes, equals 24L² + 2. -/
theorem cube_surface_site_count (L : ℝ) (hL : 0 < L) :
    (2 * L + 1) ^ 3 - (2 * L - 1) ^ 3 = 24 * L ^ 2 + 2 := by
  ring

/-- At the cutoff q₀ = 2√π/M, the expression (π/4)(1/(q₀M²) + q₀/(4π)) in the upper bound on K·G(L) equals √π/(4M). -/
theorem correlation_bound_value_at_chosen_cutoff (M : ℝ) (hM : 0 < M) :
    π / 4 * (1 / (2 * √π / M * M ^ 2) + 2 * √π / M / (4 * π)) = √π / (4 * M) := by
  field_simp
  rw [Real.sq_sqrt (by positivity)]
  ring

/-- With M replaced by L/2, the expression √π/(4KM) in the upper bound on G(L) equals √π/(2KL). -/
theorem correlation_bound_value_at_half_separation (K L : ℝ) (hK : 0 < K) (hL : 0 < L) :
    √π / (4 * K * (L / 2)) = √π / (2 * K * L) := by
  ring

end IsingDecimationTheFieldFactorOf
